import Mathlib

/-!
# Ion flux on the sidewall of a slit and the spread of ion slopes

Ions enter a long vertical slit of width w through its opening, with a uniform flux G per unit horizontal area. They fly in straight lines, and each is counted at its first contact with a wall. The projected slope u = v_x/v_z is the ratio of an ion's horizontal velocity component across the slit to its downward component. Weighted by flux through a horizontal plane, u has a Gaussian distribution with zero mean and rms value sg, whose density is exp(−u²/(2 sg²))/(√(2π) sg).

At depth z below the opening, t = sg·z/w is the dimensionless spread of the slopes. The direct ion flux per unit wall area is G·w/(√(2π) z) times the scaled wall flux t·(1 − exp(−1/(2t²))). At fixed G, w and z, this scaled flux carries the whole dependence on sg.
-/

open Real

namespace IonFluxOnTheSidewallOf

/-- For t > 0, the derivative of the scaled wall flux t·(1 − exp(−1/(2t²))) with respect to the dimensionless spread t is 1 − (1 + 1/t²)·exp(−1/(2t²)). -/
theorem deriv_scaled_wall_flux (t : ℝ) (ht : 0 < t) :
    deriv (fun t ↦ t * (1 - exp ((-1) / (2 * t ^ 2)))) t = 1 - (1 + 1 / t ^ 2) * exp ((-1) / (2 * t ^ 2)) := by
  have hder : HasDerivAt (fun t ↦ t * (1 - exp ((-1) / (2 * t ^ 2)))) _ t :=
    (hasDerivAt_id' _).fun_mul (((hasDerivAt_const _ (-1)).fun_div (((hasDerivAt_id' _).fun_pow 2).const_mul 2) (by positivity)).exp.const_sub 1)
  rw [hder.deriv]
  field_simp
  ring

/-- At a fixed positive slope u, the derivative of the Gaussian slope density with respect to the rms slope sg > 0 is the density itself times (u² − sg²)/sg³. -/
theorem deriv_gaussian_slope_density_wrt_rms_slope (u sg : ℝ) (hu : 0 < u) (hsg : 0 < sg) :
    deriv (fun sg ↦ exp ((-u ^ 2) / (2 * sg ^ 2)) / (√(2 * π) * sg)) sg = (u ^ 2 - sg ^ 2) / sg ^ 3 * exp ((-u ^ 2) / (2 * sg ^ 2)) / (√(2 * π) * sg) := by
  have hder : HasDerivAt (fun sg ↦ exp ((-u ^ 2) / (2 * sg ^ 2)) / (√(2 * π) * sg)) _ sg :=
    ((hasDerivAt_const _ (-u ^ 2)).fun_div (((hasDerivAt_id' _).fun_pow 2).const_mul 2) (by positivity)).exp.fun_div ((hasDerivAt_id' _).const_mul (√(2 * π))) (by positivity)
  rw [hder.deriv]
  field_simp
  ring

end IonFluxOnTheSidewallOf
